import Mathlib

/-!
# Ring-shaped (Corbino) transistor: radial current and the mean-circumference estimate

A thin-film transistor has an annular channel with inner (source) radius a, gap g, outer (drain) radius a + g and mean radius m. The relative gap x = g/(2m) makes the two radii m − m·x and m + m·x. Assume steady, leak-free conduction, ideal contacts and an isotropic, positive sheet conductance G(V) depending only on the local potential V. The Kirchhoff potential Φ, the integral of G from 0 to V, then obeys Laplace's equation, and the sheet current density is −∇Φ. At radius r, Φ = P·log(r/a)/log((a + g)/a), where P is its drain value and log is the natural logarithm.

The effective aspect ratio is 2π/log((a + g)/a), the reciprocal of ∫dr/(2πr) across the channel. Replacing 1/r by 1/m gives the mean-circumference estimate 2πm/g, whose fractional error is x²/3 + x⁴/5 + ….
-/

open Real

namespace RingShapedCorbinoTransistorRadialCurrent

/-- The radial sheet current density, minus the derivative of the Kirchhoff potential P·log(r/a)/log((a + g)/a) with respect to r, equals −P/(r·log((a + g)/a)). -/
theorem radial_sheet_current_density (r a g P : ℝ) (hr : 0 < r) (ha : 0 < a) (hg : 0 < g) (hP : 0 < P)
    (hne : log ((a + g) / a) ≠ 0) (hne1 : r * log ((a + g) / a) ≠ 0) :
    -deriv (fun r ↦ P * log (r / a) / log ((a + g) / a)) r = (-P) / (r * log ((a + g) / a)) := by
  have hder : HasDerivAt (fun r ↦ P * log (r / a) / log ((a + g) / a)) _ r :=
    ((((hasDerivAt_id' _).div_const a).log (by positivity)).const_mul P).div_const (log ((a + g) / a))
  rw [hder.deriv]
  field_simp

/-- With x = g/(2m), the term x⁴/5 of the error series equals g⁴/(80m⁴). -/
theorem quartic_error_term_in_gap_and_mean_radius (g m : ℝ) (hg : 0 < g) (hm : 0 < m) :
    (g / (2 * m)) ^ 4 / 5 = g ^ 4 / (80 * m ^ 4) := by
  ring

/-- The reciprocals of the radii m − m·x and m + m·x, placed symmetrically about the mean radius, add up to 2m/(m² − (m·x)²). -/
theorem sum_of_reciprocal_radii_about_mean (m x : ℝ) (hm : 0 < m) (hx : 0 < x) (hne : m - m * x ≠ 0)
    (hne1 : m ^ 2 - (m * x) ^ 2 ≠ 0) :
    1 / (m - m * x) + 1 / (m + m * x) = 2 * m / (m ^ 2 - (m * x) ^ 2) := by
  grind

/-- The excess of 1/r over 1/m at the inner radius m − m·x, minus its shortfall from 1/m at the outer radius m + m·x, equals 2x²/(m(1 − x²)). -/
theorem inner_excess_minus_outer_deficit_of_reciprocal_radius (m x : ℝ) (hm : 0 < m) (hx : 0 < x) (hne : m - m * x ≠ 0) (hne1 : m * (1 - x ^ 2) ≠ 0) :
    1 / (m - m * x) - 1 / m - (1 / m - 1 / (m + m * x)) = 2 * x ^ 2 / (m * (1 - x ^ 2)) := by
  grind

end RingShapedCorbinoTransistorRadialCurrent
